import Mathlib

/-!
# Thermal excitation and the Swain–Schaad exponents for hydrogen isotope jumps

Isotopes H, D, T jump between interstitial sites of a rigid host over an isotope-independent barrier. Harmonic transition-state theory with quantized stable modes, without tunnelling or recrossing, gives rates kᵢ with ln(k_H/kᵢ) = a(1 − xᵢ) + δᵢ. Here xᵢ = √(m_H/mᵢ) for mass mᵢ, a is the zero-point energy of H at the site minus that at the saddle, in units of the thermal energy, and δᵢ comes from excited vibrational levels. The Swain–Schaad exponents are S = ln(k_H/k_T)/ln(k_H/k_D) and S′ = ln(k_H/k_T)/ln(k_D/k_T). Dropping δᵢ gives the ground-state value S₀ = (1 − x_T)/(1 − x_D).

In the theorems, A is a, p is x_D, q is x_T and Sq is S₀. In second_exponent_from_first, dD is ln(k_H/k_D) and dT is ln(k_D/k_T); in exponent_shift_from_thermal_excitation, dD is δ_D and dT is δ_T.
-/

open Real

namespace ThermalExcitationAndTheSwainSchaad

/-- For positive dD = ln(k_H/k_D) and dT = ln(k_D/k_T), the exponents S = (dD + dT)/dD and S′ = (dD + dT)/dT satisfy S′ = S/(S − 1), provided S ≠ 1. -/
theorem second_exponent_from_first (dD dT : ℝ) (hdD : 0 < dD) (hdT : 0 < dT) (hne : (dD + dT) / dD - 1 ≠ 0) :
    (dD + dT) / dT = (dD + dT) / dD / ((dD + dT) / dD - 1) := by
  grind

/-- For positive a, δ_D, δ_T, x_D and x_T and nonzero denominators, the exponent S = (a(1 − x_T) + δ_T)/(a(1 − x_D) + δ_D) differs from its ground-state value by S − S₀ = (δ_T − S₀δ_D)/(a(1 − x_D) + δ_D). -/
theorem exponent_shift_from_thermal_excitation (A dD dT p q : ℝ) (hA : 0 < A) (hdD : 0 < dD) (hdT : 0 < dT) (hp : 0 < p) (hq : 0 < q)
    (hne : A * (1 - p) + dD ≠ 0) (hne1 : 1 - p ≠ 0) :
    (A * (1 - q) + dT) / (A * (1 - p) + dD) - (1 - q) / (1 - p) = (dT - (1 - q) / (1 - p) * dD) / (A * (1 - p) + dD) := by
  field_simp
  ring

/-- For positive x_D and x_T with x_D ≠ 1 and S₀ ≠ 0, the mass factor x_D is the combination of x_T and 1 with weights 1/S₀ and 1 − 1/S₀: x_T/S₀ + (1 − 1/S₀) = x_D. -/
theorem deuterium_mass_factor_as_weighted_mean (p q Sq : ℝ) (hp : 0 < p) (hq : 0 < q) (hne : 1 - p ≠ 0) (hne1 : Sq ≠ 0)
    (eSq : Sq = (1 - q) / (1 - p)) :
    q / Sq + (1 - 1 / Sq) = p := by
  subst eSq
  grind

end ThermalExcitationAndTheSwainSchaad
